import Mathlib

/-!
# Sensitivity of bubbler delivery to pressure and temperature

A carrier gas flows through a liquid in a bubbler and leaves with its vapour. The premises are a steady state, an ideal gas mixture, a carrier that neither dissolves nor reacts, and a fixed saturation efficiency ε, the ratio of the vapour's outlet partial pressure to its vapour pressure. With y the vapour's mole fraction at the outlet, the molar flow ratio of vapour to carrier is y/(1 − y).

In the first theorem, t is the total pressure and a the vapour's partial pressure at the outlet, so y = a/t and the flow ratio is a/(t − a).

In the second, t is the absolute temperature and a = L/R, with L the constant molar enthalpy of vaporisation and R the gas constant. The Clausius–Clapeyron equation gives y = b·exp(−a/t), and ys is this mole fraction at t. The constant b is (ε·p₀/P)·exp(a/T₀), with P the fixed total pressure and p₀ the vapour pressure at the reference temperature T₀.
-/

open Real

namespace SensitivityOfBubblerDeliveryToPressure

/-- At fixed partial pressure of the vapour, the total pressure times the derivative of the logarithm of the vapour-to-carrier flow ratio with respect to total pressure equals −1/(1 − y), where y = a/t is the vapour's mole fraction. -/
theorem log_log_slope_of_flow_ratio_in_total_pressure (t a : ℝ) (ht : 0 < t) (ha : 0 < a) (hne : t - a ≠ 0) (hne1 : 1 - a / t ≠ 0) :
    t * deriv (fun t ↦ log (a / (t - a))) t = (-1) / (1 - a / t) := by
  have hder : HasDerivAt (fun t ↦ log (a / (t - a))) _ t :=
    ((hasDerivAt_const _ a).fun_div ((hasDerivAt_id' _).sub_const a) hne).log (by positivity)
  rw [hder.deriv]
  field_simp
  ring

/-- At fixed total pressure and saturation efficiency, the derivative of the logarithm of the vapour-to-carrier flow ratio with respect to temperature equals L/(R·t²·(1 − ys)). -/
theorem temperature_derivative_of_log_flow_ratio (t a b ys : ℝ) (ht : 0 < t) (ha : 0 < a) (hb : 0 < b) (hne : 1 - b * exp ((-a) / t) ≠ 0)
    (hne1 : t ^ 2 * (1 - ys) ≠ 0) (eys : ys = b * exp ((-a) / t)) :
    deriv (fun t ↦ log (b * exp ((-a) / t) / (1 - b * exp ((-a) / t)))) t = a / (t ^ 2 * (1 - ys)) := by
  subst eys
  have hder : HasDerivAt (fun t ↦ log (b * exp ((-a) / t) / (1 - b * exp ((-a) / t)))) _ t :=
    ((((hasDerivAt_const _ (-a)).fun_div (hasDerivAt_id' _) (by positivity)).exp.const_mul b).fun_div ((((hasDerivAt_const _ (-a)).fun_div (hasDerivAt_id' _) (by positivity)).exp.const_mul b).const_sub 1) hne).log (by positivity)
  rw [hder.deriv]
  field_simp
  ring

end SensitivityOfBubblerDeliveryToPressure
